import Mathlib

/-!
# Factorised multiplicities of the symmetric and antisymmetric irreps for three particles

Three particles each have a complex state space V of finite dimension, and the group S₃ permutes the factors of V⊗V⊗V. The symbol x is the dimension of V (x = 2 for the proton spins of H₃⁺); the theorems take it as any positive real number. A permutation with c cycles has trace xᶜ, so the identity, the three exchanges and the two three-cycles have traces x³, x² and x. Their characters are 1, 1, 1 in the symmetric irreducible representation (irrep) [3] and 1, −1, 1 in the antisymmetric irrep [1³]. Character orthogonality gives an irrep's multiplicity as the sum of character times trace over all six permutations, divided by 3! = 6. Tracing out one particle at a time gives the same multiplicity as a product. These expressions are taken as given; the theorems show that they agree as polynomials.
-/

open Real

namespace FactorisedMultiplicitiesOfTheSymmetricAnd

/-- For the symmetric irrep [3], the character-sum expression for the multiplicity, (x³ + 3x² + 2x)/6, equals the product x(x + 1)(x + 2)/6. -/
theorem symmetric_character_sum_eq_product (x : ℝ) (hx : 0 < x) :
    (x ^ 3 + 3 * x ^ 2 + 2 * x) / 6 = x * (x + 1) * (x + 2) / 6 := by
  ring

/-- For the antisymmetric irrep [1³], the character-sum expression for the multiplicity, (x³ − 3x² + 2x)/6, equals the product x(x − 1)(x − 2)/6. -/
theorem antisymmetric_character_sum_eq_product (x : ℝ) (hx : 0 < x) :
    (x ^ 3 - 3 * x ^ 2 + 2 * x) / 6 = x * (x - 1) * (x - 2) / 6 := by
  ring

end FactorisedMultiplicitiesOfTheSymmetricAnd
